import Mathlib

/-!
# Parity parameter of a small superconducting grain: charging energy, Gaussian fluctuations and large-spacing slope

A superconducting grain has level doublets with spacing d and pair attraction g within a window of half-width W; ħ=1. Its parity parameter is Δ_P = E(N+1)−(E(N)+E(N+2))/2, with ground-state energies E and even electron number N, written Nn. Ng is the offset in the charging energy E_C(N−Ng)².

Dl is the gap, xi a level's energy relative to the chemical potential, wq = √(xi²+Dl²), and om the imaginary frequency of pairing-field fluctuations. At small spacing, their Gaussian action has coefficients Γ_x (along the static field) and Γ_y (transverse), with 1/g replaced using the gap equation 1/g = Σ1/(2wq). Sums run over levels not singly occupied. The fluctuation energy depends on q = d·om·√(om²+4Dl²)·R, where R = Σ1/[2wq(4wq²+om²)]. Also, tt = om/√(om²+4Dl²) and kk = W/√(W²+Dl²).

At large spacing, Δ_P ≈ d/(2Λ), with Λ logarithmic in d; y is d in units chosen so that Λ = ln(20y).
-/

open Real

namespace ParityParameterOfASmallSuperconducting

/-- The combination of three consecutive electron numbers that defines Δ_P, applied to (N − Ng)², equals −1. The charging energy thus contributes −E_C, whatever Nn and Ng are. -/
theorem charging_energy_parity_difference (Nn Ng : ℝ) :
    (Nn + 1 - Ng) ^ 2 - ((Nn - Ng) ^ 2 + (Nn + 2 - Ng) ^ 2) / 2 = -1 := by
  ring

/-- For positive om, Dl and xi, one level's contribution to Γ_x, namely 1/(2wq) − (2xi²/wq)/(4wq² + om²), equals om² + 4Dl² times that level's term in R. -/
theorem longitudinal_fluctuation_coefficient_level_term (om Dl xi wq : ℝ) (hom : 0 < om) (hDl : 0 < Dl) (hxi : 0 < xi)
    (ewq : wq = √(xi ^ 2 + Dl ^ 2)) :
    1 / (2 * wq) - 2 * xi ^ 2 / wq / (4 * wq ^ 2 + om ^ 2) = (om ^ 2 + 4 * Dl ^ 2) / (2 * wq * (4 * wq ^ 2 + om ^ 2)) := by
  subst ewq
  field_simp
  rw [Real.sq_sqrt (by positivity)]
  ring

/-- For positive om, Dl and xi, one level's contribution to Γ_y, namely 1/(2wq) − 2wq/(4wq² + om²), equals om² times that level's term in R. -/
theorem transverse_fluctuation_coefficient_level_term (om Dl xi wq : ℝ) (hom : 0 < om) (hDl : 0 < Dl) (hxi : 0 < xi)
    (ewq : wq = √(xi ^ 2 + Dl ^ 2)) :
    1 / (2 * wq) - 2 * wq / (4 * wq ^ 2 + om ^ 2) = om ^ 2 / (2 * wq * (4 * wq ^ 2 + om ^ 2)) := by
  subst ewq
  field_simp
  ring

/-- For positive om and Dl, the term of q/d belonging to a level at the chemical potential (wq = Dl), the level that is singly occupied in the odd grain, equals tt/(2Dl). -/
theorem blocked_level_term_in_q (om Dl tt : ℝ) (hom : 0 < om) (hDl : 0 < Dl) (ett : tt = om / √(om ^ 2 + 4 * Dl ^ 2)) :
    om * √(om ^ 2 + 4 * Dl ^ 2) / (2 * Dl * (4 * Dl ^ 2 + om ^ 2)) = tt / (2 * Dl) := by
  subst ett
  field_simp
  rw [Real.sq_sqrt (by positivity)]
  ring

/-- For positive om, Dl and W and nonzero denominators, the factor (1 − tt²)/(1 − tt²kk²) equals 4Dl²/[4Dl² + (1 − kk²)om²], a Lorentzian in the frequency om. -/
theorem fluctuation_factor_is_lorentzian_in_frequency (om Dl W kk tt : ℝ) (hom : 0 < om) (hDl : 0 < Dl) (hW : 0 < W)
    (hne : 1 - tt ^ 2 * kk ^ 2 ≠ 0) (hne1 : 4 * Dl ^ 2 + (1 - kk ^ 2) * om ^ 2 ≠ 0)
    (ekk : kk = W / √(W ^ 2 + Dl ^ 2)) (ett : tt = om / √(om ^ 2 + 4 * Dl ^ 2)) :
    (1 - tt ^ 2) / (1 - tt ^ 2 * kk ^ 2) = 4 * Dl ^ 2 / (4 * Dl ^ 2 + (1 - kk ^ 2) * om ^ 2) := by
  subst ett ekk
  field_simp
  rw [Real.sq_sqrt (by positivity)]
  ring

/-- With Λ = ln(20y), the leading large-spacing term y/(2Λ) of the parity parameter has the derivative (Λ − 1)/(2Λ²) with respect to the spacing y, for y > 0 and Λ ≠ 0. -/
theorem slope_of_leading_large_spacing_term (y : ℝ) (hy : 0 < y) (hne : 2 * log (20 * y) ≠ 0) (hne1 : 2 * (log (20 * y)) ^ 2 ≠ 0) :
    deriv (fun y ↦ y / (2 * log (20 * y))) y = (log (20 * y) - 1) / (2 * (log (20 * y)) ^ 2) := by
  have hder : HasDerivAt (fun y ↦ y / (2 * log (20 * y))) _ y :=
    (hasDerivAt_id' _).fun_div ((((hasDerivAt_id' _).const_mul 20).log (by positivity)).const_mul 2) hne
  rw [hder.deriv]
  field_simp

end ParityParameterOfASmallSuperconducting
